import Mathlib

/-!
# Viscous levelling of a small ripple on a liquid film

An incompressible Newtonian film of mean thickness d, viscosity et and surface tension ga lies on a rigid, impermeable, no-slip substrate. Its free surface carries a small ripple a·cos(qx), with amplitude a, wavenumber q and x along the substrate; z is the height above the substrate. The creeping flow is driven by surface tension alone and treated to first order in a.

With s = qz, the horizontal and vertical velocities are u = qF′(s)·sin(qx) and w = −qF(s)·cos(qx), where F(s) = Ac·(sinh s − s·cosh s) + Bc·s·sinh s. The coefficients Ac and Bc are fixed by the surface stress conditions.

For long waves (qd ≪ 1), the pressure is p = ga·q²·a·cos(qx), the horizontal velocity is u = −(∂p/∂x)(d·z − z²/2)/et, and the amplitude decays at the rate G0 = ga·d³·q⁴/(3·et). The excess surface energy per unit substrate area is E = ga·q²·a²/4.
-/

open Real

namespace ViscousLevellingOfASmallRipple

/-- For any Ac and Bc, 1 + F(0) = 1. That is, F(0) = 0, the condition of zero vertical velocity at the substrate. -/
theorem flow_profile_vanishes_at_substrate (Ac Bc : ℝ) :
    1 + (Ac * (sinh 0 - 0 * cosh 0) + Bc * 0 * sinh 0) = 1 := by
  norm_num

/-- For any Ac and Bc, 1 + F′(0) = 1. That is, F′(0) = 0, the no-slip condition at the substrate. -/
theorem flow_profile_derivative_vanishes_at_substrate (Ac Bc : ℝ) :
    1 + deriv (fun s ↦ Ac * (sinh s - s * cosh s) + Bc * s * sinh s) 0 = 1 := by
  have hder : HasDerivAt (fun s ↦ Ac * (sinh s - s * cosh s) + Bc * s * sinh s) _ 0 :=
    (((hasDerivAt_id' _).sinh.fun_sub ((hasDerivAt_id' _).fun_mul (hasDerivAt_id' _).cosh)).const_mul Ac).fun_add (((hasDerivAt_id' _).const_mul Bc).fun_mul (hasDerivAt_id' _).sinh)
  rw [hder.deriv]
  norm_num

/-- At any scaled height s > 0, the derivative of F with respect to s is −Ac·s·sinh s + Bc·(sinh s + s·cosh s). -/
theorem flow_profile_derivative (s Ac Bc : ℝ) (hs : 0 < s) :
    deriv (fun s ↦ Ac * (sinh s - s * cosh s) + Bc * s * sinh s) s = (-Ac) * s * sinh s + Bc * (sinh s + s * cosh s) := by
  have hder : HasDerivAt (fun s ↦ Ac * (sinh s - s * cosh s) + Bc * s * sinh s) _ s :=
    (((hasDerivAt_id' _).sinh.fun_sub ((hasDerivAt_id' _).fun_mul (hasDerivAt_id' _).cosh)).const_mul Ac).fun_add (((hasDerivAt_id' _).const_mul Bc).fun_mul (hasDerivAt_id' _).sinh)
  rw [hder.deriv]
  ring

/-- For x > 0 and positive parameters, the half-parabolic long-wave velocity profile, evaluated at the surface z = d, equals −d²·(∂p/∂x)/(2·et), where p = ga·q²·a·cos(qx). -/
theorem long_wave_velocity_at_free_surface (x q d et ga a : ℝ) (hx : 0 < x) (hq : 0 < q) (hd : 0 < d) (het : 0 < et) (hga : 0 < ga)
    (ha : 0 < a) :
    (-deriv (fun x ↦ ga * q ^ 2 * a * cos (q * x)) x) * (d * d - d ^ 2 / 2) / et = (-d ^ 2) * deriv (fun x ↦ ga * q ^ 2 * a * cos (q * x)) x / (2 * et) := by
  have hder : HasDerivAt (fun x ↦ ga * q ^ 2 * a * cos (q * x)) _ x :=
    ((hasDerivAt_id' _).const_mul q).cos.const_mul (ga * q ^ 2 * a)
  rw [hder.deriv]
  ring

/-- With the long-wave rate G0 = ga·d³·q⁴/(3·et), the product 2·G0·E equals ga²·d³·q⁶·a²/(6·et), the expression for the power that the long-wave flow dissipates per unit substrate area. -/
theorem twice_decay_rate_times_surface_energy (q d et ga a G0 : ℝ) (hq : 0 < q) (hd : 0 < d) (het : 0 < et) (hga : 0 < ga) (ha : 0 < a)
    (eG0 : G0 = ga * d ^ 3 * q ^ 4 / (3 * et)) :
    2 * G0 * ga * q ^ 2 * a ^ 2 / 4 = ga ^ 2 * d ^ 3 * q ^ 6 * a ^ 2 / (6 * et) := by
  subst eG0
  ring

end ViscousLevellingOfASmallRipple
